import Mathlib

/-!
# Deposition threshold of a metal over an alloy

An ideal gas deposits a metal M, pure or into a solid solution with a host N, at constant temperature T and total pressure. Per mole of M the reaction consumes b moles of a precursor; the other reacting gases keep their partial pressures. The activity of M relative to pure solid M is a. The standard reaction Gibbs energy for pure M, divided by RT, is g, and q is the sum of ν_j ln(p_j/p°) over the other gases, with ν_j positive for products. The precursor pressure is p, and its thresholds over pure M and the alloy have the logarithms lnpure and lnalloy; all pressures are relative to p°.

In the dimer theorem, p is the AlCl₃ threshold over pure aluminium, and Kd is the dimerisation constant. The regular solution contains n moles of M and m moles of N; x is the mole fraction of M, and w is the interaction parameter Ω divided by RT.
-/

open Real

namespace DepositionThresholdOfAMetalOver

/-- If the logarithm of the precursor threshold over pure M is shifted by (ln a)/b, the Gibbs energy of transferring M from the gas to the alloy is zero at the resulting pressure. -/
theorem driving_force_zero_at_alloy_threshold (a b g q lnpure lnalloy : ℝ) (ha : 0 < a) (hb : 0 < b) (elnpure : lnpure = (g + q) / b)
    (elnalloy : lnalloy = lnpure + log a / b) :
    g + log a + q - b * lnalloy = 0 := by
  subst elnalloy elnpure
  field_simp
  ring

/-- The Gibbs energy of transferring one mole of M from the gas to the alloy, divided by RT, is b times the logarithm of the ratio of the alloy threshold to the precursor pressure. -/
theorem driving_force_eq_log_distance_from_threshold (a b p g q lnpure lnalloy : ℝ) (ha : 0 < a) (hb : 0 < b) (hp : 0 < p)
    (elnpure : lnpure = (g + q) / b) (elnalloy : lnalloy = lnpure + log a / b) :
    g + log a + q - b * log p = b * (lnalloy - log p) := by
  subst elnalloy elnpure
  field_simp
  ring

/-- If the dimer pressure is Kd times the square of the monomer pressure, and the monomer threshold is multiplied by a, the dimer threshold is multiplied by a². -/
theorem dimer_threshold_ratio_eq_activity_sq (a p Kd : ℝ) (ha : 0 < a) (hp : 0 < p) (hKd : 0 < Kd) :
    Kd * (a * p) ^ 2 / (Kd * p ^ 2) = a ^ 2 := by
  field_simp

/-- The derivative of the regular solution's Gibbs energy of mixing, divided by RT, with respect to the amount of M at fixed amount of N is ln x + w(1 − x)². -/
theorem deriv_mixing_gibbs_energy_metal (n m w : ℝ) (hn : 0 < n) (hm : 0 < m) :
    deriv (fun n ↦ n * log (n / (n + m)) + m * log (m / (n + m)) + w * n * m / (n + m)) n = log (n / (n + m)) + w * (m / (n + m)) ^ 2 := by
  have hder : HasDerivAt (fun n ↦ n * log (n / (n + m)) + m * log (m / (n + m)) + w * n * m / (n + m)) _ n :=
    (((hasDerivAt_id' _).fun_mul (((hasDerivAt_id' _).fun_div ((hasDerivAt_id' _).add_const m) (by positivity)).log (by positivity))).fun_add ((((hasDerivAt_const _ m).fun_div ((hasDerivAt_id' _).add_const m) (by positivity)).log (by positivity)).const_mul m)).fun_add ((((hasDerivAt_id' _).const_mul w).mul_const m).fun_div ((hasDerivAt_id' _).add_const m) (by positivity))
  rw [hder.deriv]
  field_simp
  ring

/-- The derivative of the regular solution's Gibbs energy of mixing, divided by RT, with respect to the amount of N at fixed amount of M is ln(1 − x) + wx². -/
theorem deriv_mixing_gibbs_energy_host (n m w : ℝ) (hn : 0 < n) (hm : 0 < m) :
    deriv (fun m ↦ n * log (n / (n + m)) + m * log (m / (n + m)) + w * n * m / (n + m)) m = log (m / (n + m)) + w * (n / (n + m)) ^ 2 := by
  have hder : HasDerivAt (fun m ↦ n * log (n / (n + m)) + m * log (m / (n + m)) + w * n * m / (n + m)) _ m :=
    (((((hasDerivAt_const _ n).fun_div ((hasDerivAt_id' _).const_add n) (by positivity)).log (by positivity)).const_mul n).fun_add ((hasDerivAt_id' _).fun_mul (((hasDerivAt_id' _).fun_div ((hasDerivAt_id' _).const_add n) (by positivity)).log (by positivity)))).fun_add (((hasDerivAt_id' _).const_mul (w * n)).fun_div ((hasDerivAt_id' _).const_add n) (by positivity))
  rw [hder.deriv]
  field_simp
  ring

/-- In the regular solution, the logarithm of the activity of M, ln x + w(1 − x)², has the derivative 1/x − 2w(1 − x) with respect to the mole fraction x. -/
theorem deriv_log_activity_mole_fraction (x w : ℝ) (hx : 0 < x) :
    deriv (fun x ↦ log x + w * (1 - x) ^ 2) x = 1 / x - 2 * w * (1 - x) := by
  have hder : HasDerivAt (fun x ↦ log x + w * (1 - x) ^ 2) _ x :=
    ((hasDerivAt_id' _).log (by positivity)).fun_add ((((hasDerivAt_id' _).const_sub 1).fun_pow 2).const_mul w)
  rw [hder.deriv]
  ring

end DepositionThresholdOfAMetalOver
